import Mathlib

/-!
# Barrier to crystal nucleation in a thin film between two electrodes

An amorphous film of thickness d lies between identical flat electrodes. A cylindrical crystal nucleus of radius r spans it. s is the isotropic crystal–amorphous interface energy per area, gv the free energy released per crystallised volume, and Gf the extra energy per area of crystal–electrode over amorphous–electrode contact, summed over both faces. These are independent of d; elastic energy is neglected. The formation energy is 2π·r·d·s − π·r²·(d·gv − Gf). For d·gv > Gf, rs is the critical radius and Wb the barrier. ep = d·gv/Gf − 1 is the relative excess over the threshold thickness Gf/gv, and W₀ = π·Gf·s²/gv².

A competing nucleus is a spherical cap on one electrode, with radius R, contact-angle cosine c and energy 2πR²s(1 − c) + πR²us(1 − c²) − πR³gv(2 − 3c + c³)/3, where u = Gf/(2s). For u < 1 the critical cap has R = 2s/gv, c = −u.
-/

open Real

namespace BarrierToCrystalNucleationInA

/-- For d·gv ≠ Gf, the derivative of the cylinder's formation energy with respect to its radius vanishes at rs = d·s/(d·gv − Gf). -/
theorem cylinder_energy_stationary_at_critical_radius (d s Gf gv rs : ℝ) (hd : 0 < d) (hs : 0 < s) (hGf : 0 < Gf) (hgv : 0 < gv)
    (hne : d * gv - Gf ≠ 0) (ers : rs = d * s / (d * gv - Gf)) :
    deriv (fun r ↦ 2 * π * r * d * s - π * r ^ 2 * (d * gv - Gf)) rs = 0 := by
  subst ers
  have hder : HasDerivAt (fun r ↦ 2 * π * r * d * s - π * r ^ 2 * (d * gv - Gf)) _ (d * s / (d * gv - Gf)) :=
    ((((hasDerivAt_id' _).const_mul (2 * π)).mul_const d).mul_const s).fun_sub ((((hasDerivAt_id' _).fun_pow 2).const_mul π).mul_const (d * gv - Gf))
  rw [hder.deriv]
  grind

/-- For d·gv ≠ Gf, the cylinder's formation energy at rs = d·s/(d·gv − Gf) equals Wb = π·d²·s²/(d·gv − Gf). -/
theorem cylinder_energy_at_critical_radius_eq_barrier (d s Gf gv Wb rs : ℝ) (hd : 0 < d) (hs : 0 < s) (hGf : 0 < Gf) (hgv : 0 < gv)
    (hne : d * gv - Gf ≠ 0) (eWb : Wb = π * d ^ 2 * s ^ 2 / (d * gv - Gf))
    (ers : rs = d * s / (d * gv - Gf)) :
    2 * π * rs * d * s - π * rs ^ 2 * (d * gv - Gf) = Wb := by
  subst ers eWb
  field_simp
  ring

/-- At thickness d = (Gf/gv)(1 + ep) with ep > 0, the cylinder's barrier equals W₀·(ep + 2 + 1/ep). -/
theorem cylinder_barrier_in_terms_of_excess_thickness (s Gf gv ep : ℝ) (hs : 0 < s) (hGf : 0 < Gf) (hgv : 0 < gv) (hep : 0 < ep)
    (hne : Gf * (1 + ep) / gv * gv - Gf ≠ 0) :
    π * (Gf * (1 + ep) / gv) ^ 2 * s ^ 2 / (Gf * (1 + ep) / gv * gv - Gf) = π * Gf * s ^ 2 / gv ^ 2 * (ep + 2 + 1 / ep) := by
  grind

/-- For d·gv ≠ Gf, the derivative of the barrier expression π·d²·s²/(d·gv − Gf) with respect to the thickness d is π·s²·d·(d·gv − 2Gf)/(d·gv − Gf)². -/
theorem cylinder_barrier_derivative_in_thickness (d s Gf gv : ℝ) (hd : 0 < d) (hs : 0 < s) (hGf : 0 < Gf) (hgv : 0 < gv)
    (hne : d * gv - Gf ≠ 0) (hne1 : (d * gv - Gf) ^ 2 ≠ 0) :
    deriv (fun d ↦ π * d ^ 2 * s ^ 2 / (d * gv - Gf)) d = π * s ^ 2 * d * (d * gv - 2 * Gf) / (d * gv - Gf) ^ 2 := by
  have hder : HasDerivAt (fun d ↦ π * d ^ 2 * s ^ 2 / (d * gv - Gf)) _ d :=
    ((((hasDerivAt_id' _).fun_pow 2).const_mul π).mul_const (s ^ 2)).fun_div (((hasDerivAt_id' _).mul_const gv).sub_const Gf) hne
  rw [hder.deriv]
  ring

/-- The energy of the spherical cap at radius R = 2s/gv and contact-angle cosine c = −u equals 4π·s³·(2 + 3u − u³)/(3gv²). -/
theorem cap_energy_at_critical_radius_and_angle (s gv u : ℝ) (hs : 0 < s) (hgv : 0 < gv) (hu : 0 < u) :
    2 * π * (2 * s / gv) ^ 2 * s * (1 - (-u)) + π * (2 * s / gv) ^ 2 * u * s * (1 - (-u) ^ 2) - π * (2 * s / gv) ^ 3 * gv * (2 - 3 * (-u) + (-u) ^ 3) / 3 = 4 * π * s ^ 3 * (2 + 3 * u - u ^ 3) / (3 * gv ^ 2) := by
  field_simp
  ring

/-- In units of W₀, the cap barrier 4/(3u) − 2u²/3 + 2 minus the cylinder barrier u + 2 + 1/u, taken at ep = 1/u where the critical cap just fits into the film, equals (1 + u)²(1 − 2u)/(3u). -/
theorem cap_minus_cylinder_barrier_at_fitting_thickness (u : ℝ) (hu : 0 < u) :
    4 / (3 * u) - 2 * u ^ 2 / 3 - u - 1 / u = (1 + u) ^ 2 * (1 - 2 * u) / (3 * u) := by
  field_simp
  ring

end BarrierToCrystalNucleationInA
